import Mathlib

/-!
# Exchange and the static spin susceptibility of the electron gas at small wave number

An unpolarised electron gas at zero temperature, with Coulomb exchange but no correlation, responds linearly to a static spin-coupled field of wave number q. Its spin susceptibility obeys μB²/χ = 1/Π₀ + f_x, with Π₀ the free response and f_x the exchange kernel, negative at small q; Π₁ is the order-e² term of χ/μB². In Gaussian units, kf is the Fermi wave number, mm the electron mass, hb = ħ, ee = e²; N = mm·kf/(π²·hb²), L = π·ee·N/kf². Π₀ and Π₁ are averages over momentum-space shells centred at heights u, up along q (in units of kf, within ±q/(2kf)). R is a shell's radius, −2π²w the two-shell exchange integral, Lam = ln(2/|u−up|). In the first theorem K = −f_x, and x, y are density and spin-density amplitudes. In the second, x = Π₀, y = −f_x, and exchange is scaled by −lam.
-/

open Real

namespace ExchangeAndTheStaticSpinSusceptibility

/-- For K = −f_x > 0 and positive amplitudes x and y, the amounts K(x + y)²/4 and K(x − y)²/4 by which exchange lowers the energy of the two spins add up to K(x² + y²)/2. The total lowering has no cross term and the same coefficient for the density wave and the spin wave. -/
theorem exchange_energy_lowering_has_no_density_spin_cross_term (x y K : ℝ) (hx : 0 < x) (hy : 0 < y) (hK : 0 < K) :
    (K * (x + y) ^ 2 + K * (x - y) ^ 2) / 4 = K * (x ^ 2 + y ^ 2) / 2 := by
  ring

/-- For x = Π₀ > 0 and y = −f_x > 0, the response 1/(1/x + lam·y), in which exchange has strength −lam, has derivative −y·x² = f_x·Π₀² with respect to lam at lam = 0. -/
theorem response_derivative_in_reversed_exchange_coupling (x y : ℝ) (hx : 0 < x) (hy : 0 < y) (hne : 1 / x + 0 * y ≠ 0) :
    deriv (fun lam ↦ 1 / (1 / x + lam * y)) 0 = (-y) * x ^ 2 := by
  have hder : HasDerivAt (fun lam ↦ 1 / (1 / x + lam * y)) _ 0 :=
    (hasDerivAt_const _ 1).fun_div (((hasDerivAt_id' _).mul_const y).const_add (1 / x)) (by positivity)
  rw [hder.deriv]
  field_simp
  ring

/-- The factors multiplying the mean shell radius in Π₀, namely 2 for spin, the momentum measure kf³/(2π)³, the inverse Fermi energy 2mm/(hb²·kf²) and 2π from the shell weight, have the product N, the density of states per volume at the Fermi level. -/
theorem free_response_prefactor_equals_density_of_states (kf mm hb : ℝ) (hkf : 0 < kf) (hmm : 0 < mm) (hhb : 0 < hb) :
    2 * (kf ^ 3 / (2 * π) ^ 3) * (2 * mm / (hb ^ 2 * kf ^ 2)) * 2 * π = mm * kf / (π ^ 2 * hb ^ 2) := by
  field_simp

/-- The terms contributing to w through second order in the shell heights u and up add up to 1 − (u² + up²)/6 − 2·u·up/3. The terms containing the logarithm Lam cancel, whatever its value. -/
theorem logarithms_cancel_in_second_order_shell_terms (u up Lam : ℝ) :
    1 + (u ^ 2 - up ^ 2) / 2 - u * up - 2 * (u - up) ^ 2 + 5 * (u - up) ^ 2 / 3 + (u - up) ^ 2 * Lam - (u - up) * up - (u - up) ^ 2 * Lam - (u - up) ^ 2 / 3 = 1 - (u ^ 2 + up ^ 2) / 6 - 2 * u * up / 3 := by
  ring

end ExchangeAndTheStaticSpinSusceptibility
